import Mathlib

/-!
# Derivative coupling for linear plus quadratic E⊗e coupling

An electronic doublet E at a site of C₃ᵥ symmetry couples to a pair of e displacements with polar coordinates ρ and phi. In a real, displacement-independent diabatic basis without spin–orbit coupling, the traceless potential matrix has rows (X, Y) and (Y, −X), where X + iY = kρ·exp(i·phi) + gρ²·exp(−2i·phi). Here k and g are the linear and quadratic coupling constants, and s = gρ/k. The upper and lower adiabatic states are |+⟩ = (cos t, sin t) and |−⟩ = (−sin t, cos t), with mixing angle t. The symbol tau denotes the derivative coupling ⟨−|∂/∂phi|+⟩ = dt/dphi at fixed ρ, and den = 1 + 2s·cos(3·phi) + s² equals (X² + Y²)/(kρ)². The closed formula tau = (1 − s·cos(3·phi) − 2s²)/(2·den) is taken as a premise.
-/

open Real

namespace DerivativeCouplingForLinearPlusQuadratic

/-- At s = 0, that is, for purely linear coupling, the closed formula for the derivative coupling equals 1/2 at every angle phi. -/
theorem derivative_coupling_eq_half_for_linear_coupling (phi : ℝ) (hne : 2 * (1 + 2 * 0 * cos (3 * phi) + 0 ^ 2) ≠ 0) :
    (1 - 0 * cos (3 * phi) - 2 * 0 ^ 2) / (2 * (1 + 2 * 0 * cos (3 * phi) + 0 ^ 2)) = 1 / 2 := by
  ring

/-- For s > 0 and den ≠ 0, the derivative coupling given by the closed formula is the sum of the constant −1/4 and the term 3(1 − s²)/(4·den). -/
theorem derivative_coupling_splits_off_constant (s phi den tau : ℝ) (hs : 0 < s) (hne : 2 * den ≠ 0) (hne1 : 4 * den ≠ 0)
    (eden : den = 1 + 2 * s * cos (3 * phi) + s ^ 2)
    (etau : tau = (1 - s * cos (3 * phi) - 2 * s ^ 2) / (2 * den)) :
    tau = (-1) / 4 + 3 * (1 - s ^ 2) / (4 * den) := by
  subst etau eden
  grind

end DerivativeCouplingForLinearPlusQuadratic
